import Mathlib

/-!
# Sensitivity of the average run length of a control chart with a two-of-three warning rule

A chart monitors capacitor breakdown voltages, assumed independent and identically distributed. A reading falls in the action zone (lowest voltages) with probability a, in the warning zone with probability w, and in the clear zone with probability 1−p, where p = a+w. The clear-zone probability is written cc, or v when varied independently of w. The chart signals at an action reading, or at a warning reading when one of the two preceding readings was also a warning.

L is the average run length, starting with no warning on record. Its Markov-chain formula is taken as given: 1/L = (p−(p−a)(1−p)²)/Bp = a+rs. Here rs = w²(1+cc)/Bs is the warning term. Bs = 1+w(1+cc) and Bp = 1+(p−a)(2−p) are the same denominator in different variables.
-/

open Real

namespace SensitivityOfTheAverageRunLength

/-- At fixed warning probability w, the derivative of the warning term w²(1+v)/(1+w(1+v)) with respect to the clear-zone probability v is w²/(1+w(1+v))². -/
theorem warning_term_deriv_clear_probability (w v : ℝ) (hw : 0 < w) (hv : 0 < v) :
    deriv (fun v ↦ w ^ 2 * (1 + v) / (1 + w * (1 + v))) v = w ^ 2 / (1 + w * (1 + v)) ^ 2 := by
  have hder : HasDerivAt (fun v ↦ w ^ 2 * (1 + v) / (1 + w * (1 + v))) _ v :=
    (((hasDerivAt_id' _).const_add 1).const_mul (w ^ 2)).fun_div ((((hasDerivAt_id' _).const_add 1).const_mul w).const_add 1) (by positivity)
  rw [hder.deriv]
  ring

/-- At fixed p, the derivative of the reciprocal run length 1/L with respect to the action probability a is 1/Bp². -/
theorem reciprocal_run_length_deriv_action_probability (a p Bp : ℝ) (ha : 0 < a) (hp : 0 < p) (hne : 1 + (p - a) * (2 - p) ≠ 0)
    (hne1 : Bp ^ 2 ≠ 0) (eBp : Bp = 1 + (p - a) * (2 - p)) :
    deriv (fun a ↦ (p - (p - a) * (1 - p) ^ 2) / (1 + (p - a) * (2 - p))) a = 1 / Bp ^ 2 := by
  subst eBp
  have hder : HasDerivAt (fun a ↦ (p - (p - a) * (1 - p) ^ 2) / (1 + (p - a) * (2 - p))) _ a :=
    ((((hasDerivAt_id' _).const_sub p).mul_const ((1 - p) ^ 2)).const_sub p).fun_div ((((hasDerivAt_id' _).const_sub p).mul_const (2 - p)).const_add 1) hne
  rw [hder.deriv]
  ring

/-- At fixed a, the derivative of 1/L with respect to p, the probability of an action or warning reading, is 1 − (1+(p−a)²)/Bp². -/
theorem reciprocal_run_length_deriv_action_or_warning_probability (a p Bp : ℝ) (ha : 0 < a) (hp : 0 < p) (hne : 1 + (p - a) * (2 - p) ≠ 0)
    (hne1 : Bp ^ 2 ≠ 0) (eBp : Bp = 1 + (p - a) * (2 - p)) :
    deriv (fun p ↦ (p - (p - a) * (1 - p) ^ 2) / (1 + (p - a) * (2 - p))) p = 1 - (1 + (p - a) ^ 2) / Bp ^ 2 := by
  subst eBp
  have hder : HasDerivAt (fun p ↦ (p - (p - a) * (1 - p) ^ 2) / (1 + (p - a) * (2 - p))) _ p :=
    ((hasDerivAt_id' _).fun_sub (((hasDerivAt_id' _).sub_const a).fun_mul (((hasDerivAt_id' _).const_sub 1).fun_pow 2))).fun_div ((((hasDerivAt_id' _).sub_const a).fun_mul ((hasDerivAt_id' _).const_sub 2)).const_add 1) hne
  rw [hder.deriv]
  field_simp
  ring

/-- With cc = 1−a−w, the warning term rs equals 2w² times the factor (1−(a+w)/2)/Bs. -/
theorem warning_term_eq_two_w_sq_mul_factor (a w cc Bs rs : ℝ) (ha : 0 < a) (hw : 0 < w) (hne : Bs ≠ 0) (ecc : cc = 1 - a - w)
    (eBs : Bs = 1 + w * (1 + cc)) (ers : rs = w ^ 2 * (1 + cc) / Bs) :
    rs = 2 * w ^ 2 * (1 - (a + w) / 2) / Bs := by
  subst ers eBs ecc
  ring

end SensitivityOfTheAverageRunLength
